import Mathlib

/-!
# First quantum correction to the energy-gap law for electron transfer

An electron passes between two point defects in a model gate oxide, deep in the inverted region. The rate k is taken to second order in a constant coupling. All modes are harmonic, with displaced minima and the same frequencies in both states. One stiff mode, with quantum W = ħω and Huang–Rhys factor S, starts in its lowest level. The soft modes have reorganisation energy L and thermal energy K = k_BT. Their root-mean-square quantum is w, each mode weighted by its share of L. With E > 0 the size of the free-energy difference minus L, y = ln(E/(S·W)) is the dimensionless imaginary time at which the exponent is stationary without thermal broadening. dl is the leading quantum correction to ln k, relative to a classical soft bath, for small soft quanta.
-/

open Real

namespace FirstQuantumCorrectionToTheEnergy

/-- The quantum term L·K·w²·Q²/12 of the soft-mode exponent, with Q = (y/W)·(y/W + 1/K), equals the closed form of the correction dl to ln k. -/
theorem quantum_correction_eq_closed_form (y W L K w dl : ℝ) (hy : 0 < y) (hW : 0 < W) (hL : 0 < L) (hK : 0 < K) (hw : 0 < w)
    (edl : dl = L * w ^ 2 * y ^ 2 / (12 * K * W ^ 2) * (1 + y * K / W) ^ 2) :
    L * K * w ^ 2 * (y / W * (y / W + 1 / K)) ^ 2 / 12 = dl := by
  subst edl
  field_simp
  ring

/-- With L, K, W and w held fixed, the derivative of the quantum correction with respect to y is 2·dl·(1 + 2θ)/(y·(1 + θ)), where θ = y·K/W. -/
theorem deriv_quantum_correction_wrt_stationary_point (y W L K w dl : ℝ) (hy : 0 < y) (hW : 0 < W) (hL : 0 < L) (hK : 0 < K) (hw : 0 < w)
    (edl : dl = L * w ^ 2 * y ^ 2 / (12 * K * W ^ 2) * (1 + y * K / W) ^ 2) :
    deriv (fun y ↦ L * w ^ 2 * y ^ 2 / (12 * K * W ^ 2) * (1 + y * K / W) ^ 2) y = 2 * dl * (1 + 2 * y * K / W) / (y * (1 + y * K / W)) := by
  subst edl
  have hder : HasDerivAt (fun y ↦ L * w ^ 2 * y ^ 2 / (12 * K * W ^ 2) * (1 + y * K / W) ^ 2) _ y :=
    ((((hasDerivAt_id' _).fun_pow 2).const_mul (L * w ^ 2)).div_const (12 * K * W ^ 2)).fun_mul (((((hasDerivAt_id' _).mul_const K).div_const W).const_add 1).fun_pow 2)
  rw [hder.deriv]
  grind

/-- With y, L, W and w held fixed, the derivative of the quantum correction with respect to the thermal energy K is the classical slope L·y²/W² times −w²·(1 − θ²)/(12·K²), where θ = y·K/W. -/
theorem deriv_quantum_correction_wrt_thermal_energy (y W L K w : ℝ) (hy : 0 < y) (hW : 0 < W) (hL : 0 < L) (hK : 0 < K) (hw : 0 < w) :
    deriv (fun K ↦ L * w ^ 2 * y ^ 2 / (12 * K * W ^ 2) * (1 + y * K / W) ^ 2) K = (-L) * y ^ 2 / W ^ 2 * w ^ 2 / (12 * K ^ 2) * (1 - (y * K / W) ^ 2) := by
  have hder : HasDerivAt (fun K ↦ L * w ^ 2 * y ^ 2 / (12 * K * W ^ 2) * (1 + y * K / W) ^ 2) _ K :=
    ((hasDerivAt_const _ (L * w ^ 2 * y ^ 2)).fun_div (((hasDerivAt_id' _).const_mul 12).mul_const (W ^ 2)) (by positivity)).fun_mul (((((hasDerivAt_id' _).const_mul y).div_const W).const_add 1).fun_pow 2)
  rw [hder.deriv]
  grind

end FirstQuantumCorrectionToTheEnergy
